import Mathlib

/-!
# Self-consistent shear modulus of a cubic polycrystal

Perfectly bonded cubic grains with uniformly distributed orientations form an isotropic, linearly elastic aggregate. Each grain is modelled as a sphere in an infinite medium with the aggregate's moduli, and the extra stress τ that distinguishes it from the medium (its polarisation) must average to zero.

For uniform τ in a sphere of radius Rsph, the displacement is uᵢ = −τᵢⱼ∂ⱼφ/(3 Gsh) + (B/15) τⱼₖ∂ᵢ∂ⱼ∂ₖψ, where ∇²ψ = 5φ, and ∇²φ is 3 inside and 0 outside. The medium has shear modulus Gsh, bulk modulus Kbul and Lamé constant lam = Kbul − 2Gsh/3.

The crystal has stiffnesses s1 = C₁₁, s2 = C₁₂ and s4 = C₄₄. Its bulk modulus Kcub is also the aggregate's. Its shear moduli are mucub = (s1 − s2)/2 for diagonal traceless strains and s4 for off-diagonal ones. The modulus zcub = Gsh(9Kcub + 8Gsh)/(6(Kcub + 2Gsh)) describes the medium's constraint on a grain.
-/

open Real

namespace SelfConsistentShearModulusOfA

/-- At r = Rsph, the inner form r⁴/8 − 5Rsph²r²/4 − 15Rsph⁴/8 of the potential ψ has the same value as the outer form −5Rsph³r/2 − Rsph⁵/(2r). -/
theorem potential_psi_matches_at_sphere_surface (Rsph : ℝ) (hRsph : 0 < Rsph) :
    Rsph ^ 4 / 8 - 5 * Rsph ^ 2 * Rsph ^ 2 / 4 - 15 * Rsph ^ 4 / 8 = (-5) * Rsph ^ 3 * Rsph / 2 - Rsph ^ 5 / (2 * Rsph) := by
  field_simp
  ring

/-- The coefficient B = (lam + Gsh)/(Gsh(lam + 2Gsh)) satisfies Gsh·B = (lam + Gsh)(1/Gsh − B). This is the condition for the terms with third derivatives of φ to cancel in the equilibrium equation. -/
theorem displacement_coefficient_satisfies_equilibrium_condition (Gsh lam : ℝ) (hGsh : 0 < Gsh) (hlam : 0 < lam) :
    Gsh * (lam + Gsh) / (Gsh * (lam + 2 * Gsh)) = (lam + Gsh) * (1 / Gsh - (lam + Gsh) / (Gsh * (lam + 2 * Gsh))) := by
  field_simp
  ring

/-- With B = (3Kbul + Gsh)/(Gsh(3Kbul + 4Gsh)), the factor (1/Gsh − B)/3 equals 1/(3Kbul + 4Gsh). Multiplied by −p, it gives each normal strain in a sphere with hydrostatic polarisation p. -/
theorem hydrostatic_strain_factor_of_polarised_sphere (Kbul Gsh : ℝ) (hKbul : 0 < Kbul) (hGsh : 0 < Gsh) :
    (1 / Gsh - (3 * Kbul + Gsh) / (Gsh * (3 * Kbul + 4 * Gsh))) / 3 = 1 / (3 * Kbul + 4 * Gsh) := by
  field_simp
  ring

/-- The weighted sum of the two deviatoric polarisation terms, cleared of its denominators, equals −40 times the Hershey–Kröner cubic polynomial in Gsh, whose coefficients contain only the crystal stiffnesses. -/
theorem self_consistency_expression_eq_hershey_kroner_cubic (Gsh s1 s2 s4 Kcub mucub zcub : ℝ) (hGsh : 0 < Gsh) (hs1 : 0 < s1) (hs2 : 0 < s2)
    (hs4 : 0 < s4) (eKcub : Kcub = (s1 + 2 * s2) / 3) (emucub : mucub = (s1 - s2) / 2)
    (ezcub : zcub = Gsh * (9 * Kcub + 8 * Gsh) / (6 * (Kcub + 2 * Gsh))) :
    6 * (Kcub + 2 * Gsh) * (2 * (mucub - Gsh) * (s4 + zcub) + 3 * (s4 - Gsh) * (mucub + zcub)) = (-40) * (Gsh ^ 3 + (5 * s1 + 4 * s2) / 8 * Gsh ^ 2 - s4 * (7 * s1 - 4 * s2) / 8 * Gsh - s4 * (s1 - s2) * (s1 + 2 * s2) / 8) := by
  subst ezcub emucub eKcub
  field_simp
  ring

end SelfConsistentShearModulusOfA
